# Exact control variates for finite Markov chains with only constant harmonic functions

## Ergodicity as a condition on functions

A Markov chain on a finite set S is represented here by a real matrix P with unit row sums, and its ergodicity by a condition on functions: if Ph = h, then h is constant. Functions with Ph = h are called harmonic. The condition is stated directly because the linear algebra uses nothing else about connectivity. For a stochastic matrix, irreducibility is shown separately to imply it. The converse fails: the two-state matrix with both rows equal to (1, 0) satisfies the condition, although its second state is never reached from its first. Aperiodicity, which some definitions of ergodicity include, is not required.

A harmonic function is a quantity whose expected value after one step equals its present value. A nonconstant one appears, for example, when the moves never connect two sectors of configuration space: the sector label is then conserved. The condition excludes such labels.

## Correcting an observable without changing its mean

Let P(x,y) be the probability of moving from x to y, and let p be a stationary probability, so pP = p. For real functions f and g on S, write

(Pg)(x) = Σ_y P(x,y) g(y),  mean(f) = Σ_x p(x) f(x).

The function Pg − g is the expected one-step change of g. Its stationary mean is zero, so it can be added to f as a control variate. If only constants are harmonic, the best possible g makes the corrected observable constant:

f + Pg − g = mean(f) at every state.

For a finite chain, averaging this corrected observable along a Monte Carlo run would give the mean with no statistical error, although finding g means solving a linear system of the size of the state space.

## What the theorems say

In `exists_perfect_control_variate`, `S` is a finite type, `P` a real matrix, and `p` and `f` are real functions on `S`. `P *ᵥ g` is Pg, `p ᵥ* P` is pP, and `corrected P f g` is f + Pg − g. The hypotheses are:

- `hP`: each row of P sums to one;
- `hp`: the weights p sum to one, which also forces S to be nonempty;
- `hs`: p is stationary;
- `hc`: only constants are harmonic.

The conclusion has two parts. For the given f, some g makes the corrected observable equal to mean(f) at every state. And if g is one such function, then g' is another exactly when g' = g + c for a real constant c.

No entry of P or p is required to be nonnegative, so stochastic matrices and probabilities are a special case. `onlyConstantsHarmonic_iff` adds that, given the first three hypotheses, `hc` is equivalent to solvability for every f. Infinite and continuous state spaces are not covered, nor is the variance left by an approximate g.

## Derivation

**The mean is unchanged.** By stationarity,

mean(Pg) = Σ_x p(x) Σ_y P(x,y) g(y) = Σ_y (pP)(y) g(y) = mean(g),

so mean(f + Pg − g) = mean(f) for any g.

**A solution exists.** Define the linear map

Tg = g − Pg + mean(g),

where the last term is a constant function. Since p has total weight one, mean(Tg) = mean(g) − mean(g) + mean(g) = mean(g). If Tg = 0, then mean(g) = 0, hence Pg = g, hence g is a constant c. But c = mean(g) = 0, so g = 0 and T is injective. An injective linear map from a finite-dimensional space to itself is surjective, so Tg = f for some g. Then mean(f) = mean(g), and rearranging Tg = f gives

f + Pg − g = mean(g) = mean(f).

**It is unique up to a constant.** Subtracting the equations for two solutions g and g' gives P(g' − g) = g' − g, so g' − g is constant. Conversely, unit row sums give Pc = c, so adding c to g changes nothing.

**The condition is necessary.** Suppose every f has a solution g. Put k = g + mean(f) − mean(g), so that mean(k) = mean(f). Then

Tk = g − Pg + mean(f) = f.

So T is surjective, and therefore injective. If Ph = h, then Th = mean(h), which is also T applied to the constant mean(h). Injectivity gives h = mean(h).

**Irreducible chains qualify.** Let P be nonnegative, and let every state be reachable from every other. Let h be harmonic with its maximum at m, and set u = h(m) − h ≥ 0. Then Pu = u, so Pⁿu = u for all n, and at m

Σ_z Pⁿ(m,z) u(z) = u(m) = 0.

Every term is nonnegative, so every term vanishes. For any y, choose n with Pⁿ(m,y) > 0; then u(y) = 0. Aperiodicity is not needed.

## Two states, connected and disconnected

Let state 0 flip with probability a and state 1 with probability b, where a + b ≠ 0. The stationary weights are b/(a+b) and a/(a+b), and g = f/(a+b) solves the problem:

f(0) + a(f(1) − f(0))/(a+b) = (b f(0) + a f(1))/(a+b),
f(1) + b(f(0) − f(1))/(a+b) = (b f(0) + a f(1))/(a+b).

If a = b = 0, then P is the identity and every function is harmonic. The weights p = (1/2, 1/2) are still stationary, but Pg − g = 0 for every g. The observable f = (0, 1) therefore stays as it is and never becomes its mean, 1/2. Only the condition on harmonic functions has failed.

## The Lean file

```lean
import Mathlib

open Matrix

namespace MarkovControlVariate

noncomputable section

variable {S : Type*} [Fintype S]

/-- The mean of an observable `f` with weights `p`. -/
def mean (p f : S → ℝ) : ℝ := p ⬝ᵥ f

/-- The observable `f` corrected by the control variate `P g - g`. -/
def corrected (P : Matrix S S ℝ) (f g : S → ℝ) : S → ℝ := f + P *ᵥ g - g

/-- Every function left unchanged by the transition matrix is constant. -/
def OnlyConstantsHarmonic (P : Matrix S S ℝ) : Prop :=
  ∀ h : S → ℝ, P *ᵥ h = h → ∃ c : ℝ, ∀ x, h x = c

/-- The linear map `g ↦ g - P g + mean g`. -/
def poissonMap (P : Matrix S S ℝ) (p : S → ℝ) : (S → ℝ) →ₗ[ℝ] (S → ℝ) where
  toFun g := fun x => g x - (P *ᵥ g) x + mean p g
  map_add' g h := by
    ext x
    simp only [mean, Matrix.mulVec_add, dotProduct_add, Pi.add_apply]
    ring
  map_smul' a g := by
    ext x
    simp only [mean, Matrix.mulVec_smul, dotProduct_smul, Pi.smul_apply, smul_eq_mul,
      RingHom.id_apply]
    ring

variable {P : Matrix S S ℝ} {p : S → ℝ}

/-- A transition matrix with unit row sums leaves constants unchanged. -/
lemma mulVec_const (hP : ∀ x, ∑ y, P x y = 1) (c : ℝ) :
    P *ᵥ (fun _ => c) = fun _ => c := by
  ext x
  change ∑ y, P x y * c = c
  rw [← Finset.sum_mul, hP, one_mul]

/-- The mean of a constant is that constant when the weights sum to one. -/
lemma mean_const (hp : ∑ x, p x = 1) (c : ℝ) : mean p (fun _ => c) = c := by
  change ∑ x, p x * c = c
  rw [← Finset.sum_mul, hp, one_mul]

/-- Adding the control variate `P g - g` does not change the stationary mean,
whatever the function `g`. -/
theorem mean_corrected (hs : p ᵥ* P = p) (f g : S → ℝ) :
    mean p (corrected P f g) = mean p f := by
  unfold mean corrected
  rw [dotProduct_sub, dotProduct_add, Matrix.dotProduct_mulVec, hs]
  ring

/-- The map `g ↦ g - P g + mean g` preserves the stationary mean. -/
lemma mean_poissonMap (hp : ∑ x, p x = 1) (hs : p ᵥ* P = p) (g : S → ℝ) :
    mean p (poissonMap P p g) = mean p g := by
  have h : mean p (poissonMap P p g)
      = p ⬝ᵥ g - p ⬝ᵥ (P *ᵥ g) + mean p (fun _ => mean p g) := by
    change p ⬝ᵥ ((g - P *ᵥ g) + (fun _ => mean p g)) = _
    rw [dotProduct_add, dotProduct_sub]
    rfl
  rw [h, mean_const hp, Matrix.dotProduct_mulVec, hs]
  ring

/-- If only constants are harmonic, every observable `f` has a `g` for which `f + P g - g`
equals the stationary mean of `f` at every state, and `g` is unique up to a constant. -/
theorem exists_perfect_control_variate (hP : ∀ x, ∑ y, P x y = 1) (hp : ∑ x, p x = 1)
    (hs : p ᵥ* P = p) (hc : OnlyConstantsHarmonic P) (f : S → ℝ) :
    (∃ g, ∀ x, corrected P f g x = mean p f) ∧
    ∀ g g' : S → ℝ, (∀ x, corrected P f g x = mean p f) →
      ((∀ x, corrected P f g' x = mean p f) ↔ ∃ c : ℝ, ∀ x, g' x = g x + c) := by
  constructor
  · -- the map is injective, hence surjective in finite dimension
    have hinj : Function.Injective (poissonMap P p) := by
      refine (injective_iff_map_eq_zero (poissonMap P p)).2 fun g hg => ?_
      have h0 : mean p g = 0 := by
        rw [← mean_poissonMap hp hs g, hg]
        simp [mean]
      have hh : P *ᵥ g = g := by
        ext x
        have hx : g x - (P *ᵥ g) x + mean p g = 0 := congrFun hg x
        linarith
      obtain ⟨c, hgc⟩ := hc g hh
      have hg' : g = fun _ => c := funext hgc
      rw [hg', mean_const hp] at h0
      rw [hg', h0]
      rfl
    obtain ⟨g, hg⟩ := LinearMap.injective_iff_surjective.1 hinj f
    have hm : mean p f = mean p g := by rw [← hg, mean_poissonMap hp hs]
    refine ⟨g, fun x => ?_⟩
    have hx : g x - (P *ᵥ g) x + mean p g = f x := congrFun hg x
    change f x + (P *ᵥ g) x - g x = mean p f
    linarith
  · intro g g' hg
    constructor
    · -- the difference of two solutions is harmonic
      intro hg'
      have hd : P *ᵥ (g' - g) = g' - g := by
        ext x
        have h1 : f x + (P *ᵥ g) x - g x = mean p f := hg x
        have h2 : f x + (P *ᵥ g') x - g' x = mean p f := hg' x
        rw [Matrix.mulVec_sub]
        simp only [Pi.sub_apply]
        linarith
      obtain ⟨c, h⟩ := hc _ hd
      refine ⟨c, fun x => ?_⟩
      have hx : g' x - g x = c := h x
      linarith
    · rintro ⟨c, h⟩ x
      have he : g' = g + fun _ => c := funext h
      have h1 : f x + (P *ᵥ g) x - g x = mean p f := hg x
      change f x + (P *ᵥ g') x - g' x = mean p f
      rw [he, Matrix.mulVec_add, mulVec_const hP]
      simp only [Pi.add_apply]
      linarith

/-- Every observable can be corrected to its constant stationary mean exactly when
only constants are harmonic. -/
theorem onlyConstantsHarmonic_iff (hP : ∀ x, ∑ y, P x y = 1) (hp : ∑ x, p x = 1)
    (hs : p ᵥ* P = p) :
    OnlyConstantsHarmonic P ↔ ∀ f : S → ℝ, ∃ g, ∀ x, corrected P f g x = mean p f := by
  refine ⟨fun hc f => (exists_perfect_control_variate hP hp hs hc f).1, fun H => ?_⟩
  have hsurj : Function.Surjective (poissonMap P p) := by
    intro f
    obtain ⟨g, hg⟩ := H f
    -- shift the solution so that its mean agrees with that of `f`
    refine ⟨g + fun _ => mean p f - mean p g, ?_⟩
    rw [map_add]
    ext x
    have h1 : f x + (P *ᵥ g) x - g x = mean p f := hg x
    change (g x - (P *ᵥ g) x + mean p g) + ((mean p f - mean p g)
      - (P *ᵥ (fun _ => mean p f - mean p g)) x + mean p (fun _ => mean p f - mean p g)) = f x
    rw [mulVec_const hP, mean_const hp]
    linarith
  intro h hh
  refine ⟨mean p h, fun x => congrFun (LinearMap.injective_iff_surjective.2 hsurj
    (a₁ := h) (a₂ := fun _ => mean p h) ?_) x⟩
  ext y
  change h y - (P *ᵥ h) y + mean p h
    = mean p h - (P *ᵥ (fun _ => mean p h)) y + mean p (fun _ => mean p h)
  rw [hh, mulVec_const hP, mean_const hp]
  ring

/-- Maximum principle: if every state can be reached from every other with positive
probability, only constants are harmonic. -/
theorem onlyConstantsHarmonic_of_irreducible [DecidableEq S] (h0 : ∀ x y, 0 ≤ P x y)
    (hP : ∀ x, ∑ y, P x y = 1) (hirr : ∀ x y, ∃ n : ℕ, 0 < (P ^ n) x y) :
    OnlyConstantsHarmonic P := by
  intro h hh
  rcases isEmpty_or_nonempty S with hS | hS
  · exact ⟨0, fun x => isEmptyElim x⟩
  obtain ⟨m, hm⟩ := Finite.exists_max h
  have hpos : ∀ (n : ℕ) x y, 0 ≤ (P ^ n) x y := by
    intro n
    induction n with
    | zero =>
      intro x y
      rw [pow_zero, Matrix.one_apply]
      split_ifs <;> norm_num
    | succ n ih =>
      intro x y
      rw [pow_succ, Matrix.mul_apply]
      exact Finset.sum_nonneg fun z _ => mul_nonneg (ih x z) (h0 z y)
  -- the gap below the maximum is harmonic, nonnegative, and zero at `m`
  have hu : P *ᵥ ((fun _ => h m) - h) = (fun _ => h m) - h := by
    rw [Matrix.mulVec_sub, mulVec_const hP, hh]
  have hun : ∀ n : ℕ, P ^ n *ᵥ ((fun _ => h m) - h) = (fun _ => h m) - h := by
    intro n
    induction n with
    | zero => rw [pow_zero, Matrix.one_mulVec]
    | succ n ih => rw [pow_succ, ← Matrix.mulVec_mulVec, hu, ih]
  refine ⟨h m, fun y => ?_⟩
  obtain ⟨n, hn⟩ := hirr m y
  have hsum : ∑ z, (P ^ n) m z * (h m - h z) = 0 := by
    have h1 : ∑ z, (P ^ n) m z * (h m - h z) = h m - h m := congrFun (hun n) m
    rw [h1, sub_self]
  have hy := (Finset.sum_eq_zero_iff_of_nonneg fun z _ =>
    mul_nonneg (hpos n m z) (sub_nonneg.2 (hm z))).1 hsum y (Finset.mem_univ y)
  rcases mul_eq_zero.1 hy with h2 | h2 <;> linarith

/-- The two-state chain with flip probabilities `a` and `b`. -/
def twoState (a b : ℝ) : Matrix (Fin 2) (Fin 2) ℝ := !![1 - a, a; b, 1 - b]

/-- The weights `b / (a + b)` and `a / (a + b)` on the two states. -/
def twoStateWeight (a b : ℝ) : Fin 2 → ℝ := ![b / (a + b), a / (a + b)]

/-- The two-state chain with nonzero flip probabilities is stochastic and irreducible,
and `twoStateWeight` is a stationary probability for it. -/
theorem twoState_witness {a b : ℝ} (ha : 0 < a) (ha1 : a ≤ 1) (hb : 0 < b) (hb1 : b ≤ 1) :
    (∀ x y, 0 ≤ twoState a b x y) ∧ (∀ x, ∑ y, twoState a b x y = 1) ∧
    (∀ x y, ∃ n : ℕ, 0 < (twoState a b ^ n) x y) ∧
    (∀ x, 0 < twoStateWeight a b x) ∧ ∑ x, twoStateWeight a b x = 1 ∧
    twoStateWeight a b ᵥ* twoState a b = twoStateWeight a b := by
  have hab : a + b ≠ 0 := by positivity
  refine ⟨?_, ?_, ?_, ?_, ?_, ?_⟩
  · intro x y
    fin_cases x <;> fin_cases y <;> simp [twoState] <;> linarith
  · intro x
    fin_cases x <;> simp [twoState, Fin.sum_univ_two]
  · intro x y
    fin_cases x <;> fin_cases y
    · exact ⟨0, by simp⟩
    · exact ⟨1, by simpa [twoState] using ha⟩
    · exact ⟨1, by simpa [twoState] using hb⟩
    · exact ⟨0, by simp⟩
  · intro x
    fin_cases x <;> simp [twoStateWeight] <;> positivity
  · change ∑ x, (![b / (a + b), a / (a + b)] : Fin 2 → ℝ) x = 1
    rw [Fin.sum_univ_two]
    change b / (a + b) + a / (a + b) = 1
    rw [← add_div, add_comm b a, div_self hab]
  · ext i
    fin_cases i
    · change ∑ x, twoStateWeight a b x * twoState a b x 0 = b / (a + b)
      rw [Fin.sum_univ_two]
      change b / (a + b) * (1 - a) + a / (a + b) * b = b / (a + b)
      ring
    · change ∑ x, twoStateWeight a b x * twoState a b x 1 = a / (a + b)
      rw [Fin.sum_univ_two]
      change b / (a + b) * a + a / (a + b) * (1 - b) = a / (a + b)
      ring

/-- For the two-state chain, `g = f / (a + b)` corrects the observable `f` to its mean
at both states. -/
theorem twoState_control_variate {a b : ℝ} (hab : a + b ≠ 0) (f : Fin 2 → ℝ) (x : Fin 2) :
    corrected (twoState a b) f (fun y => f y / (a + b)) x = mean (twoStateWeight a b) f := by
  have hm : mean (twoStateWeight a b) f = b / (a + b) * f 0 + a / (a + b) * f 1 := by
    change ∑ y, twoStateWeight a b y * f y = _
    rw [Fin.sum_univ_two]
    rfl
  rw [hm]
  change f x + ∑ y, twoState a b x y * (f y / (a + b)) - f x / (a + b) = _
  rw [Fin.sum_univ_two]
  fin_cases x
  · change f 0 + ((1 - a) * (f 0 / (a + b)) + a * (f 1 / (a + b))) - f 0 / (a + b) = _
    field_simp
    ring
  · change f 1 + (b * (f 0 / (a + b)) + (1 - b) * (f 1 / (a + b))) - f 1 / (a + b) = _
    field_simp
    ring

end

end MarkovControlVariate
```

```lean
#print axioms MarkovControlVariate.mean_corrected
-- 'MarkovControlVariate.mean_corrected' depends on axioms: [propext, Classical.choice, Quot.sound]
#print axioms MarkovControlVariate.onlyConstantsHarmonic_iff
-- 'MarkovControlVariate.onlyConstantsHarmonic_iff' depends on axioms: [propext, Classical.choice, Quot.sound]
#print axioms MarkovControlVariate.onlyConstantsHarmonic_of_irreducible
-- 'MarkovControlVariate.onlyConstantsHarmonic_of_irreducible' depends on axioms: [propext, Classical.choice, Quot.sound]
#print axioms MarkovControlVariate.twoState_control_variate
-- 'MarkovControlVariate.twoState_control_variate' depends on axioms: [propext, Classical.choice, Quot.sound]
```

## How the proof follows the derivation

`poissonMap` is T, defined together with its proof of linearity. `mean_corrected` and `mean_poissonMap` are the two mean calculations; in both, `Matrix.dotProduct_mulVec` moves P from g onto p, where `hs` absorbs it.

In the main theorem, `injective_iff_map_eq_zero` reduces injectivity to the case Tg = 0, and `LinearMap.injective_iff_surjective` supplies the finite-dimensional step. `congrFun` then reads the equation Tg = f at a single state, and `linarith` rearranges it. For uniqueness, `hd` states that g' − g is harmonic. The converse theorem uses the same equivalence in the other direction, after the shift from g to k.

In `onlyConstantsHarmonic_of_irreducible`, `Finite.exists_max` provides m, and two inductions show that Pⁿ is nonnegative and fixes u. `Finset.sum_eq_zero_iff_of_nonneg` makes each term of the sum vanish.

`twoState_witness` checks stochasticity, irreducibility and stationarity for 0 < a ≤ 1 and 0 < b ≤ 1, using n = 0 for a state to itself and n = 1 for a flip. `twoState_control_variate` verifies the explicit g at each state with `field_simp` and `ring`.
